import Mathlib

/-!
# Klein–Gordon equation with vector and scalar potentials: effective potential and band edges

A spinless particle of mass m moves in a static vector potential V, subtracted from its energy E, and a static scalar potential S, added to its rest energy mc². Stationary states obey the Klein–Gordon equation (E − V)²ψ = [c²p² + (mc² + S)²]ψ, with p the momentum operator. Expanding and dividing by 2mc² gives the Schrödinger form [p²/(2m) + U]ψ = ℰψ, with effective energy ℰ = (E² − m²c⁴)/(2mc²) and effective potential U = EV/mc² − V²/(2mc²) + S + S²/(2mc²). The band edges E₊ = V + mc² + S and E₋ = V − mc² − S separate oscillating from decaying solutions in a uniform region.

In the theorems, rest is mc², En is E (rest energy included), and Vv, Ss and Ufull are the values of V, S and U at one point. The energies rest, En, Vv and Ss are assumed positive.
-/

open Real

namespace KleinGordonEquationWithVectorAnd

/-- The effective energy minus the effective potential factors as ℰ − U = (E − E₊)(E − E₋)/(2mc²), with band edges E± = V ± (mc² + S). -/
theorem effective_energy_minus_potential_factors_at_band_edges (rest Vv Ss En Ufull : ℝ) (hrest : 0 < rest) (hVv : 0 < Vv) (hSs : 0 < Ss) (hEn : 0 < En)
    (eUfull : Ufull = En * Vv / rest - Vv ^ 2 / (2 * rest) + Ss + Ss ^ 2 / (2 * rest)) :
    (En ^ 2 - rest ^ 2) / (2 * rest) - Ufull = (En - Vv - rest - Ss) * (En - Vv + rest + Ss) / (2 * rest) := by
  subst eUfull
  field_simp
  ring

/-- For equal scalar and vector potentials, S = V, the quadratic terms of the effective potential cancel, leaving U = (E + mc²)V/mc². -/
theorem effective_potential_for_equal_potentials (rest Vv En : ℝ) (hrest : 0 < rest) (hVv : 0 < Vv) (hEn : 0 < En) :
    En * Vv / rest - Vv ^ 2 / (2 * rest) + Vv + Vv ^ 2 / (2 * rest) = (En + rest) * Vv / rest := by
  field_simp
  ring

/-- The expression E² − m²c⁴ − 2(E + mc²)V, which is 2mc²(ℰ − U) for S = V, factors as (E + mc²)(E − mc² − 2V). The factors are the energy measured from the lower edge −mc² and from the upper edge mc² + 2V. -/
theorem band_edge_factorization_for_equal_potentials (rest Vv En : ℝ) (hrest : 0 < rest) (hVv : 0 < Vv) (hEn : 0 < En) :
    En ^ 2 - rest ^ 2 - 2 * (En + rest) * Vv = (En + rest) * (En - rest - 2 * Vv) := by
  ring

end KleinGordonEquationWithVectorAnd
